import Mathlib

/-!
# Ion energy and neutral scattering in a charge-exchange sheath

A planar sheath of thickness L has a static field, rising linearly from its edge to the wafer, with total drop V₀. The variable u is the distance from the edge divided by L. O₂⁺ ions of charge e enter at rest and cross uniform O₂ gas at rest. They collide only by charge exchange, with constant mean free path λ, and a = L/λ. Each exchange yields a fast neutral and a new ion at rest. The mean ion energy in units of e·V₀ obeys dε/du = 2u − aε with ε(0) = 0, whose solution is ε(u) = 2(au − 1 + exp(−au))/a².

Fast neutrals hit resting molecules as elastic hard spheres of equal mass. The variable mu (μ) is the cosine of the angle between the line of centres and the incoming velocity. The projectile keeps its velocity component perpendicular to that line.
-/

open Real

namespace IonEnergyAndNeutralScatteringIn

/-- For a > 0 and u > 0, the mean ion energy ε(u) = 2(au − 1 + exp(−au))/a² satisfies dε/du = 2u − aε, the gain from the field minus the loss by charge exchange. -/
theorem mean_ion_energy_satisfies_energy_balance (a u : ℝ) (ha : 0 < a) (hu : 0 < u) :
    deriv (fun u ↦ 2 * (a * u - 1 + exp ((-a) * u)) / a ^ 2) u = 2 * u - a * 2 * (a * u - 1 + exp ((-a) * u)) / a ^ 2 := by
  have hder : HasDerivAt (fun u ↦ 2 * (a * u - 1 + exp ((-a) * u)) / a ^ 2) _ u :=
    (((((hasDerivAt_id' _).const_mul a).sub_const 1).fun_add ((hasDerivAt_id' _).const_mul (-a)).exp).const_mul 2).div_const (a ^ 2)
  rw [hder.deriv]
  field_simp
  ring

/-- For a > 0 and u > 0, the mean ion energy has the derivative dε/du = 2(1 − exp(−au))/a. -/
theorem mean_ion_energy_gradient (a u : ℝ) (ha : 0 < a) (hu : 0 < u) :
    deriv (fun u ↦ 2 * (a * u - 1 + exp ((-a) * u)) / a ^ 2) u = 2 * (1 - exp ((-a) * u)) / a := by
  have hder : HasDerivAt (fun u ↦ 2 * (a * u - 1 + exp ((-a) * u)) / a ^ 2) _ u :=
    (((((hasDerivAt_id' _).const_mul a).sub_const 1).fun_add ((hasDerivAt_id' _).const_mul (-a)).exp).const_mul 2).div_const (a ^ 2)
  rw [hder.deriv]
  field_simp
  ring

/-- For μ > 0, the terms (1 − μ²)² and μ²(1 − μ²) add up to 1 − μ², the energy fraction of the scattered projectile. These terms are the squares of its velocity components along and across the incoming direction, with velocities in units of the incoming speed. -/
theorem projectile_squared_velocity_components_sum_to_energy_fraction (mu : ℝ) (hmu : 0 < mu) :
    (1 - mu ^ 2) ^ 2 + mu ^ 2 * (1 - mu ^ 2) = 1 - mu ^ 2 := by
  ring

end IonEnergyAndNeutralScatteringIn
